import Mathlib

/-!
# Temperature slopes of the excitation and elastic losses per ion pair

Electrons with a Maxwellian speed distribution move through a vapour of atoms that are at rest and in the ground state before each collision. T is the electron temperature in energy units. Ionisation and excitation of a single level each have a cross section σ₀·(1 − threshold/electron energy) above threshold and zero below, with a constant σ₀ for each process. Excited atoms radiate, and the light leaves the vapour. In elastic collisions, the product of electron speed and momentum-transfer cross section is constant, and the energy loss is taken to first order in the electron-to-atom mass ratio.

Losses are counted per ionisation, that is, per ion pair. The excitation loss is r·exp(D/T), where D is the ionisation energy minus the excitation energy, and r is the excitation energy times the ratio of σ₀ for excitation to σ₀ for ionisation. The elastic loss is proportional to √T·exp(a/T), where a is the ionisation energy.
-/

open Real

namespace TemperatureSlopesOfTheExcitationAnd

/-- The logarithmic slope d ln/d ln T of the excitation loss per ion pair, r·exp(D/T), is −D/T. -/
theorem log_slope_excitation_loss (T D r : ℝ) (hT : 0 < T) (hD : 0 < D) (hr : 0 < r) :
    T * deriv (fun T ↦ log (r * exp (D / T))) T = (-D) / T := by
  have hder : HasDerivAt (fun T ↦ log (r * exp (D / T))) _ T :=
    (((hasDerivAt_const _ D).fun_div (hasDerivAt_id' _) (by positivity)).exp.const_mul r).log (by positivity)
  rw [hder.deriv]
  field_simp
  ring

/-- The logarithmic slope d ln/d ln T of √T·exp(a/T), the temperature-dependent factor of the elastic loss per ion pair, is 1/2 − a/T. -/
theorem log_slope_elastic_loss (a T : ℝ) (ha : 0 < a) (hT : 0 < T) :
    T * deriv (fun T ↦ log (√T * exp (a / T))) T = 1 / 2 - a / T := by
  have hder : HasDerivAt (fun T ↦ log (√T * exp (a / T))) _ T :=
    (((hasDerivAt_id' _).sqrt (by positivity)).fun_mul ((hasDerivAt_const _ a).fun_div (hasDerivAt_id' _) (by positivity)).exp).log (by positivity)
  rw [hder.deriv]
  field_simp
  rw [Real.sq_sqrt (by positivity)]
  ring

end TemperatureSlopesOfTheExcitationAnd
